import Mathlib

/-!
# Critical point and plateau voltage of a lattice-gas electrode

A lithium insertion electrode faces lithium metal and is modelled as a lattice gas with random mixing. A fraction x of its equivalent sites is filled, and filled neighbours attract. The molar chemical potential of lithium relative to the metal is μ(x) = ΔH₀ − TΔS₀ − Wx + RT ln(x/(1 − x)). ΔH₀ and ΔS₀ are the enthalpy and entropy of insertion into the empty host, without the entropy of arrangement, and W is the attraction parameter. All three are independent of temperature and filling.

The symbol tau is RT. In the slope theorem, g0 is ΔH₀ − TΔS₀ and W has the value 4·tau. In the plateau theorem, g0 is ΔH₀ alone, w is W, s1 is ΔS₀/R, and −(g0 − w/2 − tau·s1) is the Faraday constant times the plateau voltage. The quantities g0, w, tau and s1 are taken as positive.
-/

open Real

namespace CriticalPointAndPlateauVoltageOf

/-- When the attraction parameter equals 4RT, the derivative of the chemical potential with respect to filling is zero at half filling. -/
theorem chemical_potential_slope_zero_at_critical_point (g0 tau : ℝ) (hg0 : 0 < g0) (htau : 0 < tau) :
    deriv (fun x ↦ g0 - 4 * tau * x + tau * log (x / (1 - x))) (1 / 2) = 0 := by
  have hder : HasDerivAt (fun x ↦ g0 - 4 * tau * x + tau * log (x / (1 - x))) _ (1 / 2) :=
    (((hasDerivAt_id' _).const_mul (4 * tau)).const_sub g0).fun_add ((((hasDerivAt_id' _).fun_div ((hasDerivAt_id' _).const_sub 1) (by positivity)).log (by positivity)).const_mul tau)
  rw [hder.deriv]
  ring

/-- The derivative of the Faraday constant times the plateau voltage with respect to RT equals the insertion entropy divided by R. -/
theorem plateau_voltage_temperature_slope_eq_entropy (g0 w tau s1 : ℝ) (hg0 : 0 < g0) (hw : 0 < w) (htau : 0 < tau) (hs1 : 0 < s1) :
    deriv (fun tau ↦ -(g0 - w / 2 - tau * s1)) tau = s1 := by
  have hder : HasDerivAt (fun tau ↦ -(g0 - w / 2 - tau * s1)) _ tau :=
    (((hasDerivAt_id' _).mul_const s1).const_sub (g0 - w / 2)).fun_neg
  rw [hder.deriv]
  ring

end CriticalPointAndPlateauVoltageOf
